import Mathlib

/-!
# Gas slip and mist carry-over in a recirculating scrubber

A recirculating scrubber's packed bed absorbs a dilute, conserved pollutant (molar inflow xn, gas volume flow xG). Operation is steady; the uniform liquor leaves as blowdown and mist (volume flows xB, xM); sf = xM/(xB+xM). Total penetration, gas slip plus mist contribution, is molar flow to the stack divided by xn.

At height xz the gas concentration is sProf (inlet xci, in equilibrium with the liquor xcs); xH is the transfer-unit height, xN the number of transfer units. For given slip xp, sC2 is the liquor concentration and sP4 the total penetration.

With back-pressure, xcs is xm times the liquor concentration sC; sP0 is the slip, sP the total penetration, sE = exp(−xN), sEta = 1−sE, sD = xB+xM+sEta·xm·xG.

For ammonia in ideal acid solution, xk is Henry's gas-to-liquid ratio, xK ammonium's dissociation constant, xa and xh the free NH₃ and H⁺ concentrations.
-/

open Real

namespace GasSlipAndMistCarryOver

/-- The gas concentration profile sProf = xcs + (xci − xcs)·exp(−xz/xH) has derivative −(sProf − xcs)/xH with respect to height, as the balance on a slice of the bed requires. -/
theorem gas_profile_satisfies_slice_balance (xci xcs xz xH sProf : ℝ) (hxci : 0 < xci) (hxcs : 0 < xcs) (hxz : 0 < xz) (hxH : 0 < xH)
    (esProf : sProf = xcs + (xci - xcs) * exp ((-xz) / xH)) :
    deriv (fun xz ↦ xcs + (xci - xcs) * exp ((-xz) / xH)) xz = (-(sProf - xcs)) / xH := by
  subst esProf
  have hder : HasDerivAt (fun xz ↦ xcs + (xci - xcs) * exp ((-xz) / xH)) _ xz :=
    (((hasDerivAt_id' _).fun_neg.div_const xH).exp.const_mul (xci - xcs)).const_add xcs
  rw [hder.deriv]
  ring

/-- At height zero the exponential gas profile equals the inlet concentration xci. -/
theorem gas_profile_starts_at_inlet_concentration (xci xcs xH : ℝ) (hxci : 0 < xci) (hxcs : 0 < xcs) (hxH : 0 < xH) :
    xcs + (xci - xcs) * exp ((-0) / xH) = xci := by
  norm_num

/-- At the top of a bed of height xN·xH, the gas profile divided by the inlet concentration is exp(−xN) + (1 − exp(−xN))·xcs/xci. -/
theorem gas_slip_at_bed_outlet (xN xci xcs xH : ℝ) (hxN : 0 < xN) (hxci : 0 < xci) (hxcs : 0 < xcs) (hxH : 0 < xH) :
    (xcs + (xci - xcs) * exp ((-(xN * xH)) / xH)) / xci = exp (-xN) + (1 - exp (-xN)) * xcs / xci := by
  field_simp
  ring

/-- With the steady liquor concentration (1 − xp)·xn/(xB + xM), the total penetration equals sf + (1 − sf)·xp, where sf is the mist's share of the liquor outflow. -/
theorem total_penetration_eq_mist_share_plus_weighted_slip (xB xM xn xp sC2 sP4 sf : ℝ) (hxB : 0 < xB) (hxM : 0 < xM) (hxn : 0 < xn) (hxp : 0 < xp)
    (esC2 : sC2 = (1 - xp) * xn / (xB + xM)) (esP4 : sP4 = xp + xM * sC2 / xn)
    (esf : sf = xM / (xB + xM)) :
    sP4 = sf + (1 - sf) * xp := by
  subst esf esP4 esC2
  field_simp
  ring

/-- At fixed blowdown and mist flow, the derivative of the total penetration with respect to the gas slip is 1 − sf. -/
theorem deriv_total_penetration_wrt_slip (xB xM xn xp sf : ℝ) (hxB : 0 < xB) (hxM : 0 < xM) (hxn : 0 < xn) (hxp : 0 < xp)
    (esf : sf = xM / (xB + xM)) :
    deriv (fun xp ↦ xp + xM * ((1 - xp) * xn / (xB + xM)) / xn) xp = 1 - sf := by
  subst esf
  have hder : HasDerivAt (fun xp ↦ xp + xM * ((1 - xp) * xn / (xB + xM)) / xn) _ xp :=
    (hasDerivAt_id' _).fun_add ((((((hasDerivAt_id' _).const_sub 1).mul_const xn).div_const (xB + xM)).const_mul xM).div_const xn)
  rw [hder.deriv]
  field_simp
  ring

/-- At fixed blowdown and mist flow, the derivative of the mist contribution with respect to the gas slip is −sf. -/
theorem deriv_mist_contribution_wrt_slip (xB xM xn xp sf : ℝ) (hxB : 0 < xB) (hxM : 0 < xM) (hxn : 0 < xn) (hxp : 0 < xp)
    (esf : sf = xM / (xB + xM)) :
    deriv (fun xp ↦ xM * ((1 - xp) * xn / (xB + xM)) / xn) xp = -sf := by
  subst esf
  have hder : HasDerivAt (fun xp ↦ xM * ((1 - xp) * xn / (xB + xM)) / xn) _ xp :=
    (((((hasDerivAt_id' _).const_sub 1).mul_const xn).div_const (xB + xM)).const_mul xM).div_const xn
  rw [hder.deriv]
  field_simp

/-- At steady state the removal efficiency 1 − sP4 equals the molar flow of pollutant in the blowdown, xB·sC2, divided by the inlet molar flow. -/
theorem removal_efficiency_eq_blowdown_fraction (xB xM xn xp sC2 sP4 : ℝ) (hxB : 0 < xB) (hxM : 0 < xM) (hxn : 0 < xn) (hxp : 0 < xp)
    (esC2 : sC2 = (1 - xp) * xn / (xB + xM)) (esP4 : sP4 = xp + xM * sC2 / xn) :
    1 - sP4 = xB * sC2 / xn := by
  subst esP4 esC2
  field_simp
  ring

/-- When the gas slip is sf/(1 + sf), the slip and the mist contribution add up to 2·sf/(1 + sf), twice the slip. -/
theorem total_penetration_twice_slip_at_crossover (xB xM xn sf : ℝ) (hxB : 0 < xB) (hxM : 0 < xM) (hxn : 0 < xn)
    (esf : sf = xM / (xB + xM)) :
    sf / (1 + sf) + xM * ((1 - sf / (1 + sf)) * xn / (xB + xM)) / xn = 2 * sf / (1 + sf) := by
  subst esf
  field_simp
  ring

/-- The equilibrium gas concentration of ammonia, xk·xa, divided by the dissolved total of free ammonia xa and ammonium xa·xh/xK, equals xk·xK/(xK + xh). -/
theorem ammonia_partition_ratio_in_acid (xk xK xh xa : ℝ) (hxk : 0 < xk) (hxK : 0 < xK) (hxh : 0 < xh) (hxa : 0 < xa) :
    xk * xa / (xa + xa * xh / xK) = xk * xK / (xK + xh) := by
  field_simp

/-- At the liquor concentration sC = sEta·xn/sD, the absorption rate with back-pressure, sEta·(xn − xm·xG·sC), equals the rate (xB + xM)·sC at which blowdown and mist carry pollutant away. -/
theorem liquor_concentration_satisfies_balance_with_back_pressure (xB xM xG xm xN xn sE sEta sD sC : ℝ) (hxB : 0 < xB) (hxM : 0 < xM) (hxG : 0 < xG)
    (hxm : 0 < xm) (hxN : 0 < xN) (hxn : 0 < xn) (hne : sD ≠ 0) (esE : sE = exp (-xN))
    (esEta : sEta = 1 - sE) (esD : sD = xB + xM + sEta * xm * xG) (esC : sC = sEta * xn / sD) :
    sEta * (xn - xm * xG * sC) = (xB + xM) * sC := by
  subst esC esD esEta esE
  field_simp
  ring

/-- At the steady liquor concentration sC = sEta·xn/sD, the gas slip sE + sEta·xm·sC·xG/xn equals sE + sEta²·xm·xG/sD. -/
theorem gas_slip_with_back_pressure (xB xM xG xm xN xn sE sEta sD sC sP0 : ℝ) (hxB : 0 < xB) (hxM : 0 < xM) (hxG : 0 < xG)
    (hxm : 0 < xm) (hxN : 0 < xN) (hxn : 0 < xn) (hne : sD ≠ 0) (esE : sE = exp (-xN))
    (esEta : sEta = 1 - sE) (esD : sD = xB + xM + sEta * xm * xG) (esC : sC = sEta * xn / sD)
    (esP0 : sP0 = sE + sEta ^ 2 * xm * xG / sD) :
    sE + sEta * xm * sC * xG / xn = sP0 := by
  subst esP0 esC esD esEta esE
  field_simp

/-- The gas slip sE + sEta²·xm·xG/sD and the mist contribution sEta·xM/sD add up to the total penetration 1 − sEta·xB/sD. -/
theorem total_penetration_with_back_pressure (xB xM xG xm xN sE sEta sD sP sP0 : ℝ) (hxB : 0 < xB) (hxM : 0 < xM) (hxG : 0 < xG)
    (hxm : 0 < xm) (hxN : 0 < xN) (hne : sD ≠ 0) (esE : sE = exp (-xN))
    (esEta : sEta = 1 - sE) (esD : sD = xB + xM + sEta * xm * xG)
    (esP : sP = 1 - sEta * xB / sD) (esP0 : sP0 = sE + sEta ^ 2 * xm * xG / sD) :
    sP0 + sEta * xM / sD = sP := by
  subst esP0 esP esD esEta esE
  field_simp
  ring

end GasSlipAndMistCarryOver
